import Mathlib

/-!
# Oxygen demand of combustion-type noble-metal atomic layer deposition

In steady atomic layer deposition, O₂ converts a precursor with one metal atom and nC carbon, nH hydrogen and nQ oxygen atoms into pure metal, CH₄, CO₂ and H₂O. Amounts are per metal atom; all variables are positive. The oxygen demand counts O atoms taken from O₂. Each cycle releases nM CH₄ molecules; rr is its CH₄/CO₂ ratio. The precursor pulse consumes s1 adsorbed O atoms and releases m1 CH₄, x1 CO₂ and w1 H₂O. With these premises relaxed, yCO and yH2 count released CO and H₂, yC and yO buried C and O atoms. A species' oxygen weight counts the O atoms needed to burn it completely. The reduced dose y is the number of O₂ molecules that have struck a flat surface, divided by the number required; each reacts with probability bb·(1−θ), θ being the fraction of the demand delivered.
-/

open Real

namespace OxygenDemandOfCombustionTypeNoble

/-- If CO and H₂ are also released and carbon and oxygen are buried in the film, the oxygen in CO₂, CO, H₂O and the film, minus that of the precursor, equals 2·nC + nH/2 − nQ − 4·nM − yCO − yH2 − 2·yC + yO. -/
theorem oxygen_demand_with_byproducts_and_impurities (nC nH nQ nM yCO yH2 yC yO : ℝ) (hnC : 0 < nC) (hnH : 0 < nH) (hnQ : 0 < nQ)
    (hnM : 0 < nM) (hyCO : 0 < yCO) (hyH2 : 0 < yH2) (hyC : 0 < yC) (hyO : 0 < yO) :
    2 * (nC - nM - yCO - yC) + yCO + (nH - 4 * nM - 2 * yH2) / 2 + yO - nQ = 2 * nC + nH / 2 - nQ - 4 * nM - yCO - yH2 - 2 * yC + yO := by
  ring

/-- The fragments left after the precursor pulse have an oxygen weight (twice their carbon plus half their hydrogen minus their oxygen) of 2·nC + nH/2 − nQ − 4·m1 − s1. The amounts x1 of CO₂ and w1 of H₂O cancel. -/
theorem oxygen_weight_of_fragments_after_precursor_pulse (nC nH nQ m1 x1 w1 s1 : ℝ) (hnC : 0 < nC) (hnH : 0 < nH) (hnQ : 0 < nQ) (hm1 : 0 < m1)
    (hx1 : 0 < x1) (hw1 : 0 < w1) (hs1 : 0 < s1) :
    2 * (nC - m1 - x1) + (nH - 4 * m1 - 2 * w1) / 2 - (nQ + s1 - 2 * x1 - w1) = 2 * nC + nH / 2 - nQ - 4 * m1 - s1 := by
  ring

/-- The oxygen that burns the fragments while the remaining nM − m1 methane molecules leave, plus the s1 atoms that restore the adsorbed oxygen, equals the whole demand 2·nC + nH/2 − nQ − 4·nM, whatever m1, x1, w1 and s1 are. -/
theorem oxygen_pulse_delivers_whole_demand (nC nH nQ nM m1 x1 w1 s1 : ℝ) (hnC : 0 < nC) (hnH : 0 < nH) (hnQ : 0 < nQ) (hnM : 0 < nM)
    (hm1 : 0 < m1) (hx1 : 0 < x1) (hw1 : 0 < w1) (hs1 : 0 < s1) :
    2 * (nC - m1 - x1 - (nM - m1)) + (nH - 4 * m1 - 2 * w1 - 4 * (nM - m1)) / 2 - (nQ + s1 - 2 * x1 - w1) + s1 = 2 * nC + nH / 2 - nQ - 4 * nM := by
  ring

/-- A methane yield of nC·rr/(1 + rr), with the rest of the carbon leaving as CO₂, gives the CH₄/CO₂ ratio rr. -/
theorem methane_yield_reproduces_exhaust_ratio (nC rr : ℝ) (hnC : 0 < nC) (hrr : 0 < rr) (hne : nC - nC * rr / (1 + rr) ≠ 0) :
    nC * rr / (1 + rr) / (nC - nC * rr / (1 + rr)) = rr := by
  field_simp
  ring

/-- The oxygen demand written in terms of the CH₄/CO₂ ratio, 2·nC + nH/2 − nQ − 4·nC·rr/(1 + rr), has the derivative −4·nC/(1 + rr)² with respect to rr. -/
theorem derivative_of_oxygen_demand_with_respect_to_exhaust_ratio (nC nH nQ rr : ℝ) (hnC : 0 < nC) (hnH : 0 < nH) (hnQ : 0 < nQ) (hrr : 0 < rr) :
    deriv (fun rr ↦ 2 * nC + nH / 2 - nQ - 4 * nC * rr / (1 + rr)) rr = (-4) * nC / (1 + rr) ^ 2 := by
  have hder : HasDerivAt (fun rr ↦ 2 * nC + nH / 2 - nQ - 4 * nC * rr / (1 + rr)) _ rr :=
    (((hasDerivAt_id' _).const_mul (4 * nC)).fun_div ((hasDerivAt_id' _).const_add 1) (by positivity)).const_sub (2 * nC + nH / 2 - nQ)
  rw [hder.deriv]
  ring

/-- With a methane yield of nC·rr/(1 + rr), and the remaining hydrogen and carbon leaving as H₂O and CO₂, the H₂O/CO₂ ratio is nH·(1 + rr)/(2·nC) − 2·rr. -/
theorem water_to_carbon_dioxide_ratio_from_exhaust_ratio (nC nH rr : ℝ) (hnC : 0 < nC) (hnH : 0 < nH) (hrr : 0 < rr)
    (hne : nC - nC * rr / (1 + rr) ≠ 0) :
    (nH / 2 - 2 * (nC * rr / (1 + rr))) / (nC - nC * rr / (1 + rr)) = nH * (1 + rr) / (2 * nC) - 2 * rr := by
  field_simp
  ring

/-- The delivered fraction θ = 1 − exp(−bb·y) satisfies the rate law dθ/dy = bb·(1 − θ) in the reduced dose y. -/
theorem exponential_saturation_satisfies_uptake_rate_law (bb y : ℝ) (hbb : 0 < bb) (hy : 0 < y) :
    deriv (fun y ↦ 1 - exp ((-bb) * y)) y = bb * (1 - (1 - exp ((-bb) * y))) := by
  have hder : HasDerivAt (fun y ↦ 1 - exp ((-bb) * y)) _ y :=
    ((hasDerivAt_id' _).const_mul (-bb)).exp.const_sub 1
  rw [hder.deriv]
  ring

end OxygenDemandOfCombustionTypeNoble
